import Mathlib

/-!
# Sheath drops in a capacitive plasma reactor driven by three harmonics

A capacitive plasma reactor is driven through a blocking capacitor by φ = v1·cos(x) + v2·cos(2x) + v3·cos(3x), with phase x = ωt and positive amplitudes v1, v2, v3. Each sheath's voltage drop is K0 times its charge squared. The powered sheath holds charge q and the grounded sheath Q0−q, with Q0 constant. Each sheath empties completely at least once per period, and the bulk voltage is zero. The powered electrode's potential U, which is φ plus the dc self-bias, is the grounded-sheath drop minus the powered-sheath drop. Under these premises D = K0·Q0² equals (φmax−φmin)/2, and the two period-averaged drops sum to (φmax²+φmin²+2⟨φ²⟩)/(4D), where ⟨φ²⟩ = (v1²+v2²+v3²)/2 is the mean square drive voltage. The maximum is φmax = v1+v2+v3. The minimum is assumed to lie at x = π, so φmin = −(v1+v3−v2) and D = v1+v3.
-/

open Real

namespace SheathDropsInACapacitivePlasma

/-- The grounded-sheath drop minus the powered-sheath drop equals K0·Q0² − 2·K0·Q0·q, which is linear in the charge q. -/
theorem electrode_potential_linear_in_sheath_charge (K0 Q0 q : ℝ) (hK0 : 0 < K0) (hQ0 : 0 < Q0) (hq : 0 < q) :
    K0 * (Q0 - q) ^ 2 - K0 * q ^ 2 = K0 * Q0 ^ 2 - 2 * K0 * Q0 * q := by
  ring

/-- With the charge written in terms of the electrode potential as q = (K0·Q0² − U)/(2·K0·Q0), the powered-sheath drop K0·q² equals (D − U)²/(4D), where D = K0·Q0². -/
theorem powered_sheath_drop_from_electrode_potential (K0 Q0 U : ℝ) (hK0 : 0 < K0) (hQ0 : 0 < Q0) :
    K0 * ((K0 * Q0 ^ 2 - U) / (2 * K0 * Q0)) ^ 2 = (K0 * Q0 ^ 2 - U) ^ 2 / (4 * K0 * Q0 ^ 2) := by
  field_simp
  ring

/-- The expression (φmax² + φmin² + 2⟨φ²⟩)/(4D) for the sum of the mean sheath drops, written in the amplitudes with the minimum taken at x = π, equals (5S² + 6·v2² + u²)/(8S), where S = v1 + v3 and u = v1 − v3. -/
theorem sum_of_mean_drops_in_terms_of_amplitudes (v1 v2 v3 : ℝ) (hv1 : 0 < v1) (hv2 : 0 < v2) (hv3 : 0 < v3) :
    ((v1 + v2 + v3) ^ 2 + (v1 + v3 - v2) ^ 2 + v1 ^ 2 + v2 ^ 2 + v3 ^ 2) / (4 * (v1 + v3)) = (5 * (v1 + v3) ^ 2 + 6 * v2 ^ 2 + (v1 - v3) ^ 2) / (8 * (v1 + v3)) := by
  field_simp
  ring

/-- The quadratic 4·v3·c² + (2·v2 − 4·v3)·c + (v1 + v3 − 2·v2), which multiplies 1 + c in φ(x) − φ(π) with c = cos x, has discriminant 4·(v2² − 4·v3·(v1 − v2)). -/
theorem discriminant_of_waveform_quadratic_factor (v1 v2 v3 : ℝ) (hv1 : 0 < v1) (hv2 : 0 < v2) (hv3 : 0 < v3) :
    (2 * v2 - 4 * v3) ^ 2 - 16 * v3 * (v1 + v3 - 2 * v2) = 4 * (v2 ^ 2 - 4 * v3 * (v1 - v2)) := by
  ring

end SheathDropsInACapacitivePlasma
